import Mathlib

/-!
# Regular-solution liquid and the liquidus of a III–V compound

A solid III–V compound AB melts into a regular-solution liquid. Rg is the gas constant, Ts the temperature, x the liquid's atom fraction of B, y = 2x − 1 and u = y². Ws and Wd both denote the constant interaction energy W in the term Wx(1 − x) of gl, the liquid's Gibbs energy per mole of atoms. gA, gB are the pure liquids' chemical potentials; potA, potB those in solution. Tms is the melting point, Ss the constant fusion entropy per mole of AB pairs, and Ds = 2·Rg·Tms − Wd.

Solid and liquid coexist at temperature T when −Rg·T·ln(1 − u) − Wd·u/2 = Ss·(Tms − T), the liquidus equation. Ty is the liquidus temperature as a function of y; thu and thy are its distance below Tms as functions of u and y. The explicit formulas are taken as hypotheses.
-/

open Real

namespace RegularSolutionLiquidAndTheLiquidus

/-- With the regular-solution expressions for gl, potA and potB, the liquid's Gibbs energy per mole of atoms equals the sum of the two chemical potentials weighted by their atom fractions. -/
theorem gibbs_energy_eq_weighted_sum_of_chemical_potentials (x Rg Ts Ws gA gB gl potA potB : ℝ) (hx : 0 < x) (hRg : 0 < Rg) (hTs : 0 < Ts)
    (egl : gl = (1 - x) * gA + x * gB + Rg * Ts * (x * log x + (1 - x) * log (1 - x)) + Ws * x * (1 - x))
    (epotA : potA = gA + Rg * Ts * log (1 - x) + Ws * x ^ 2)
    (epotB : potB = gB + Rg * Ts * log x + Ws * (1 - x) ^ 2) :
    gl = (1 - x) * potA + x * potB := by
  subst epotB epotA egl
  ring

/-- The distance below the melting point thu = (−Rg·Tms·ln(1 − u) − Wd·u/2)/(Ss − Rg·ln(1 − u)), with nonzero denominator, satisfies the liquidus equation at the temperature Tms − thu. -/
theorem distance_below_melting_point_solves_liquidus_equation (u Rg Tms Ss Ds Wd thu : ℝ) (hu : 0 < u) (hRg : 0 < Rg) (hTms : 0 < Tms) (hSs : 0 < Ss)
    (hDs : 0 < Ds) (hne : Ss - Rg * log (1 - u) ≠ 0) (eWd : Wd = 2 * Rg * Tms - Ds)
    (ethu : thu = ((-Rg) * Tms * log (1 - u) - Wd * u / 2) / (Ss - Rg * log (1 - u))) :
    (-Rg) * (Tms - thu) * log (1 - u) - Wd * u / 2 = Ss * thu := by
  subst ethu eWd
  field_simp
  ring

/-- The liquidus temperature Ty = (Ss·Tms + Wd·y²/2)/(Ss − Rg·ln(1 − y²)), with nonzero denominator, equals the melting point Tms minus thy, the explicit expression for the distance below the melting point at composition y. -/
theorem liquidus_temperature_eq_melting_point_sub_distance (y Rg Tms Ss Ds Wd Ty thy : ℝ) (hy : 0 < y) (hRg : 0 < Rg) (hTms : 0 < Tms)
    (hSs : 0 < Ss) (hDs : 0 < Ds) (hne : Ss - Rg * log (1 - y ^ 2) ≠ 0)
    (eWd : Wd = 2 * Rg * Tms - Ds)
    (eTy : Ty = (Ss * Tms + Wd * y ^ 2 / 2) / (Ss - Rg * log (1 - y ^ 2)))
    (ethy : thy = ((-Rg) * Tms * log (1 - y ^ 2) - (2 * Rg * Tms - Ds) * y ^ 2 / 2) / (Ss - Rg * log (1 - y ^ 2))) :
    Ty = Tms - thy := by
  subst ethy eTy eWd
  field_simp
  ring

end RegularSolutionLiquidAndTheLiquidus
